import Mathlib

/-!
# Volume response of a cube–octahedron Ge crystal to its facet growth rates

A Ge crystal grows for a time t from a point seed on the oxide plane z = 0. In this model only {100} and {111} facets appear, advancing at constant normal rates v₁₀₀ and v₁₁₁. The crystal is the upper half of the intersection of the cube |x|, |y|, |z| ≤ A and the octahedron |x| + |y| + |z| ≤ B. Here A = v₁₀₀t is half the cube's edge, and B = √3·v₁₁₁t is the distance from the seed to the octahedron's vertices.

For A ≤ B ≤ 2A, the following geometry is taken as given. The volume is V = (2/3)(B³ − 3(B − A)³). The {100} facets are one whole square on top, of edge L = √2(B − A), and four half squares at the sides. The theorems differentiate this expression for V, with A and B positive.
-/

open Real

namespace VolumeResponseOfACubeOctahedron

/-- At fixed B, the derivative of the volume expression V with respect to the cube's half-edge A is 6(B − A)². -/
theorem volume_deriv_cube_half_edge (A B : ℝ) (hA : 0 < A) (hB : 0 < B) :
    deriv (fun A ↦ 2 / 3 * (B ^ 3 - 3 * (B - A) ^ 3)) A = 6 * (B - A) ^ 2 := by
  have hder : HasDerivAt (fun A ↦ 2 / 3 * (B ^ 3 - 3 * (B - A) ^ 3)) _ A :=
    (((((hasDerivAt_id' _).const_sub B).fun_pow 3).const_mul 3).const_sub (B ^ 3)).const_mul (2 / 3)
  rw [hder.deriv]
  ring

/-- At fixed B, ∂V/∂A equals (1 + 4/2)L² with L = √2(B − A). For A ≤ B ≤ 2A this is the total {100} area, one whole square and four halves. -/
theorem volume_deriv_cube_half_edge_eq_facet_area (A B : ℝ) (hA : 0 < A) (hB : 0 < B) :
    deriv (fun A ↦ 2 / 3 * (B ^ 3 - 3 * (B - A) ^ 3)) A = (1 + 4 / 2) * (√2 * (B - A)) ^ 2 := by
  have hder : HasDerivAt (fun A ↦ 2 / 3 * (B ^ 3 - 3 * (B - A) ^ 3)) _ A :=
    (((((hasDerivAt_id' _).const_sub B).fun_pow 3).const_mul 3).const_sub (B ^ 3)).const_mul (2 / 3)
  rw [hder.deriv]
  field_simp
  rw [Real.sq_sqrt (by positivity)]
  ring

/-- At fixed A, the derivative of the volume expression V with respect to the octahedron's vertex distance B satisfies B·∂V/∂B = 3V − 6A(B − A)². -/
theorem volume_response_to_octahedron_vertex_distance (A B : ℝ) (hA : 0 < A) (hB : 0 < B) :
    B * deriv (fun B ↦ 2 / 3 * (B ^ 3 - 3 * (B - A) ^ 3)) B = 3 * (2 / 3 * (B ^ 3 - 3 * (B - A) ^ 3)) - 6 * A * (B - A) ^ 2 := by
  have hder : HasDerivAt (fun B ↦ 2 / 3 * (B ^ 3 - 3 * (B - A) ^ 3)) _ B :=
    (((hasDerivAt_id' _).fun_pow 3).fun_sub ((((hasDerivAt_id' _).sub_const A).fun_pow 3).const_mul 3)).const_mul (2 / 3)
  rw [hder.deriv]
  ring

end VolumeResponseOfACubeOctahedron
